import Mathlib

/-!
# Chlorine outgassing from an etched metal sidewall: one desorption level and a four-level ladder

A polymer film on an etched aluminium sidewall binds chlorine and is held at constant temperature T from time t = 0. Each site initially holds one atom and empties independently, without readsorption or diffusion delay, at the first-order rate κ = ν·exp(−E/kT). Here E is its desorption energy, ν a common prefactor and k Boltzmann's constant. Its occupation is exp(−κt) = exp(−exp u), where u = ln(κt).

In the four-level ladder, the sites are lumped into four equally populated, equally spaced energy levels. The symbol r is the ratio of the rates of neighbouring levels, faster to slower; r = 10 for the spacing kT·ln 10. The symbol z is κt for the top, most strongly bound level. From top to bottom, the occupations are exp(−z), exp(−rz), exp(−r²z) and exp(−r³z). Their sum is the bound chlorine in units of one level's initial content.
-/

open Real

namespace ChlorineOutgassingFromAnEtchedMetal

/-- The negative derivative of a site's occupation exp(−exp u) with respect to the logarithmic time u, which is the probability density for emptying at u, equals exp(u − exp u). -/
theorem emptying_density_in_log_time (u : ℝ) :
    -deriv (fun u ↦ exp (-exp u)) u = exp (u - exp u) := by
  have hder : HasDerivAt (fun u ↦ exp (-exp u)) _ u :=
    (hasDerivAt_id' _).exp.fun_neg.exp
  rw [hder.deriv]
  simp only [Real.exp_add, Real.exp_sub, Real.exp_neg]
  field_simp

/-- The summed occupation of the four levels at time t minus that at time rt equals exp(−z) − exp(−r⁴z): the occupation of the top level at time t minus that of the bottom level at time rt. -/
theorem four_level_loss_telescopes_to_end_terms (z r : ℝ) (hz : 0 < z) (hr : 0 < r) :
    exp (-z) + exp ((-r) * z) + exp ((-r ^ 2) * z) + exp ((-r ^ 3) * z) - (exp (-(r * z)) + exp ((-r) * (r * z)) + exp ((-r ^ 2) * (r * z)) + exp ((-r ^ 3) * (r * z))) = exp (-z) - exp ((-r ^ 4) * z) := by
  ring

end ChlorineOutgassingFromAnEtchedMetal
